import Mathlib

/-!
# Salt concentration at a reverse-osmosis membrane under a colloid cake

Water passes through a reverse-osmosis membrane at the uniform volume flux Js per total area, and the membrane rejects all salt. Transport is steady and one-dimensional. The coordinate x runs from the outer edge of the salt film (x = 0), where the salt concentration is cs, to the membrane surface at x = dels, where it is cmS. A colloid cake of thickness ds lies on the membrane inside the film, with clear water in front of it. Its grains are impermeable and neither adsorb nor repel salt, and mechanical dispersion is neglected.

Ds is the diffusion coefficient of the salt in water, and es is the porosity of the cake. The tortuosity factor ts is defined by the diffusive flux per open area, −(Ds/ts)·dc/dx, with c the concentration in the pore water. The concentration at x is cfilm in the clear water and ccake in the pore water of the cake.
-/

open Real

namespace SaltConcentrationAtAReverseOsmosis

/-- For the exponential concentration profile in the clear water, the salt flux carried towards the membrane by the water equals the diffusive flux away from it. -/
theorem clear_film_convection_balances_diffusion (x Js Ds cs cfilm : ℝ) (hx : 0 < x) (hJs : 0 < Js) (hDs : 0 < Ds) (hcs : 0 < cs)
    (ecfilm : cfilm = cs * exp (Js * x / Ds)) :
    Js * cfilm = Ds * deriv (fun x ↦ cs * exp (Js * x / Ds)) x := by
  subst ecfilm
  have hder : HasDerivAt (fun x ↦ cs * exp (Js * x / Ds)) _ x :=
    (((hasDerivAt_id' _).const_mul Js).div_const Ds).exp.const_mul cs
  rw [hder.deriv]
  field_simp

/-- For the exponential concentration profile in the cake, the salt flux carried towards the membrane by the water equals the diffusive flux away from it, with the effective diffusion coefficient es·Ds/ts. -/
theorem cake_convection_balances_diffusion (x Js Ds dels ds es ts cs cmS ccake : ℝ) (hx : 0 < x) (hJs : 0 < Js) (hDs : 0 < Ds)
    (hdels : 0 < dels) (hds : 0 < ds) (hes : 0 < es) (hts : 0 < ts) (hcs : 0 < cs)
    (ecmS : cmS = cs * exp (Js * (dels / Ds + ds / Ds * (ts / es - 1))))
    (eccake : ccake = cmS * exp ((-Js) * ts * (dels - x) / (es * Ds))) :
    Js * ccake = es * Ds / ts * deriv (fun x ↦ cs * exp (Js * (dels / Ds + ds / Ds * (ts / es - 1))) * exp ((-Js) * ts * (dels - x) / (es * Ds))) x := by
  subst eccake ecmS
  have hder : HasDerivAt (fun x ↦ cs * exp (Js * (dels / Ds + ds / Ds * (ts / es - 1))) * exp ((-Js) * ts * (dels - x) / (es * Ds))) _ x :=
    ((((hasDerivAt_id' _).const_sub dels).const_mul ((-Js) * ts)).div_const (es * Ds)).exp.const_mul (cs * exp (Js * (dels / Ds + ds / Ds * (ts / es - 1))))
  rw [hder.deriv]
  field_simp

/-- At fixed water flux and film thickness, the derivative of the logarithm of the salt concentration at the membrane surface with respect to the cake thickness is (Js/Ds)·(ts/es − 1). -/
theorem deriv_log_membrane_concentration_wrt_cake_thickness (Js Ds dels ds es ts cs : ℝ) (hJs : 0 < Js) (hDs : 0 < Ds) (hdels : 0 < dels)
    (hds : 0 < ds) (hes : 0 < es) (hts : 0 < ts) (hcs : 0 < cs) :
    deriv (fun ds ↦ log (cs * exp (Js * (dels / Ds + ds / Ds * (ts / es - 1))))) ds = Js / Ds * (ts / es - 1) := by
  have hder : HasDerivAt (fun ds ↦ log (cs * exp (Js * (dels / Ds + ds / Ds * (ts / es - 1))))) _ ds :=
    ((((((hasDerivAt_id' _).div_const Ds).mul_const (ts / es - 1)).const_add (dels / Ds)).const_mul Js).exp.const_mul cs).log (by positivity)
  rw [hder.deriv]
  field_simp

end SaltConcentrationAtAReverseOsmosis
